import Mathlib

/-!
# Elastic energy and mean stress in a columnar film after its gaps close

A film consists of square columns of unstrained width w on a fixed lattice, separated by gaps of width gap. The columns all stretch alike until the gaps close, so each in-plane normal strain has volume average gap/w. The material is uniform, isotropic and linear elastic, with positive Lamé constants lam (λ) and mu (μ); tension is positive. Ms = 2μ(3λ + 2μ)/(λ + 2μ) is the biaxial modulus.

With z along the column height, exx, eyy, ezz are the normal strains and exy, exz, eyz the tensor shear strains (half the engineering ones). The sum of the in-plane normal strains is s = exx + eyy, and Wd is the elastic energy density. The volume-averaged vertical strain is ezm; its value −2λ·gap/(w(λ + 2μ)), that of a column free to contract along its height, is taken as a premise.
-/

open Real

namespace ElasticEnergyAndMeanStressIn

/-- The isotropic elastic energy density equals the biaxial term (Ms/4)·s² plus squared terms in the in-plane strain difference exx − eyy, in ezz + λs/(λ + 2μ), and in the three shear strains. -/
theorem elastic_energy_density_as_sum_of_squares (lam mu exx eyy ezz exy exz eyz Ms Wd s : ℝ) (hlam : 0 < lam) (hmu : 0 < mu)
    (eMs : Ms = 2 * mu * (3 * lam + 2 * mu) / (lam + 2 * mu))
    (eWd : Wd = lam / 2 * (exx + eyy + ezz) ^ 2 + mu * (exx ^ 2 + eyy ^ 2 + ezz ^ 2) + 2 * mu * (exy ^ 2 + exz ^ 2 + eyz ^ 2))
    (es : s = exx + eyy) :
    Wd = Ms / 4 * s ^ 2 + mu / 2 * (exx - eyy) ^ 2 + (lam + 2 * mu) / 2 * (ezz + lam * s / (lam + 2 * mu)) ^ 2 + 2 * mu * (exy ^ 2 + exz ^ 2 + eyz ^ 2) := by
  subst es eWd eMs
  field_simp
  ring

/-- For the given mean vertical strain ezm, λ(2·gap/w + ezm) equals −2μ·ezm. The two terms of Hooke's law for the mean vertical stress therefore cancel. -/
theorem mean_vertical_stress_vanishes (lam mu w gap ezm : ℝ) (hlam : 0 < lam) (hmu : 0 < mu) (hw : 0 < w) (hgap : 0 < gap)
    (eezm : ezm = (-2) * lam * gap / (w * (lam + 2 * mu))) :
    lam * (2 * gap / w + ezm) = (-2) * mu * ezm := by
  subst eezm
  field_simp
  ring

/-- With both mean in-plane normal strains equal to gap/w and the given mean vertical strain ezm, Hooke's law gives the mean in-plane normal stress Ms·gap/w. -/
theorem mean_in_plane_stress_eq_biaxial_modulus_mul_gap_div_width (lam mu w gap Ms ezm : ℝ) (hlam : 0 < lam) (hmu : 0 < mu) (hw : 0 < w) (hgap : 0 < gap)
    (eMs : Ms = 2 * mu * (3 * lam + 2 * mu) / (lam + 2 * mu))
    (eezm : ezm = (-2) * lam * gap / (w * (lam + 2 * mu))) :
    lam * (2 * gap / w + ezm) + 2 * mu * gap / w = Ms * gap / w := by
  subst eezm eMs
  field_simp
  ring

end ElasticEnergyAndMeanStressIn
